import Mathlib

/-!
# Purging oxygen from a load lock with nitrogen

A load lock of fixed volume holds a well-mixed ideal gas, without leaks, outgassing, adsorption or reaction. Nitrogen purging lowers the oxygen mole fraction by a factor Y > 1.

With pure nitrogen, n equal pump-and-refill cycles (vacuum purging) use (1 − exp(−s))/s times as much nitrogen as a constant-pressure sweep at the same rest pressure (the pressure at start and end). Here s = (ln Y)/n > 0.

For a supply that contains oxygen, w is the oxygen mole fraction of the supply and q that in the vessel before a cycle. The ratio r is the total amount of gas after admission divided by that before admission. Venting or pumping leaves the composition unchanged, so the oxygen balance gives the fraction (q + (r − 1)w)/r after one cycle.
-/

open Real

namespace PurgingOxygenFromALoadLock

/-- For s > 0, the ratio (1 − exp(−s))/s of the nitrogen demand of vacuum purging to that of a sweep has derivative ((1 + s) exp(−s) − 1)/s² with respect to s. -/
theorem deriv_vacuum_to_sweep_demand_ratio (s : ℝ) (hs : 0 < s) :
    deriv (fun s ↦ (1 - exp (-s)) / s) s = ((1 + s) * exp (-s) - 1) / s ^ 2 := by
  have hder : HasDerivAt (fun s ↦ (1 - exp (-s)) / s) _ s :=
    ((hasDerivAt_id' _).fun_neg.exp.const_sub 1).fun_div (hasDerivAt_id' _) (by positivity)
  rw [hder.deriv]
  ring

/-- For positive q, w and r, the oxygen fraction (q + (r − 1)w)/r after one cycle, minus the supply fraction w, equals the difference q − w before the cycle divided by r. -/
theorem cycle_divides_oxygen_excess_over_supply_by_ratio (q w r : ℝ) (hq : 0 < q) (hw : 0 < w) (hr : 0 < r) :
    (q + (r - 1) * w) / r - w = (q - w) / r := by
  field_simp
  ring

end PurgingOxygenFromALoadLock
